import Mathlib

/-!
# Solidification without heat exchange: slopes of an entropy bound and of the heating curve

A film of liquid and solid exchanges no heat at constant pressure. Energies, entropies and heat capacities are per atom, heat capacities are constant, and interfaces contribute nothing. HH is the latent heat at the melting temperature.

For the entropy bound, both phases have heat capacity cc, tm is the melting temperature and th a reference temperature. Enthalpy and entropy are counted from the liquid at tm, so the solid has enthalpy −HH + cc·(th − tm) and entropy −HH/tm + cc·log(th/tm) at th. The film's mean enthalpy is hh > 0. The bound formed with the solid's Gibbs energy g is (hh − g(th))/th.

For the heating curve, liquid and solid have heat capacities cl and cs, the melt starts at dd below the melting temperature, and x is the solid fraction. The film's temperature minus the melting temperature is (x·HH − cl·dd)/((1 − x)·cl + x·cs).
-/

open Real

namespace SolidificationWithoutHeatExchangeSlopesOf

/-- The derivative of the entropy bound formed with the solid's Gibbs energy, with respect to the reference temperature, is the solid's enthalpy at that temperature minus the film's mean enthalpy, divided by the square of the temperature. -/
theorem deriv_entropy_bound_of_solid (th tm cc HH hh : ℝ) (hth : 0 < th) (htm : 0 < tm) (hcc : 0 < cc) (hHH : 0 < HH)
    (hhh : 0 < hh) :
    deriv (fun th ↦ (hh - ((-HH) + cc * (th - tm) - th * ((-HH) / tm + cc * log (th / tm)))) / th) th = ((-HH) + cc * (th - tm) - hh) / th ^ 2 := by
  have hder : HasDerivAt (fun th ↦ (hh - ((-HH) + cc * (th - tm) - th * ((-HH) / tm + cc * log (th / tm)))) / th) _ th :=
    ((((((hasDerivAt_id' _).sub_const tm).const_mul cc).const_add (-HH)).fun_sub ((hasDerivAt_id' _).fun_mul (((((hasDerivAt_id' _).div_const tm).log (by positivity)).const_mul cc).const_add ((-HH) / tm)))).const_sub hh).fun_div (hasDerivAt_id' _) (by positivity)
  rw [hder.deriv]
  field_simp
  ring

/-- Along the heating curve, the heat capacity of the liquid-solid mixture times the derivative of temperature with respect to solid fraction equals the latent heat at the film's current temperature. -/
theorem heat_capacity_mul_heating_slope_eq_latent_heat (x HH cl cs dd : ℝ) (hx : 0 < x) (hHH : 0 < HH) (hcl : 0 < cl) (hcs : 0 < cs)
    (hdd : 0 < dd) (hne : (1 - x) * cl + x * cs ≠ 0) :
    ((1 - x) * cl + x * cs) * deriv (fun x ↦ (x * HH - cl * dd) / ((1 - x) * cl + x * cs)) x = HH + (cl - cs) * (x * HH - cl * dd) / ((1 - x) * cl + x * cs) := by
  have hder : HasDerivAt (fun x ↦ (x * HH - cl * dd) / ((1 - x) * cl + x * cs)) _ x :=
    (((hasDerivAt_id' _).mul_const HH).sub_const (cl * dd)).fun_div ((((hasDerivAt_id' _).const_sub 1).mul_const cl).fun_add ((hasDerivAt_id' _).mul_const cs)) hne
  rw [hder.deriv]
  field_simp
  ring

end SolidificationWithoutHeatExchangeSlopesOf
